import Mathlib

/-!
# Vacancy loss during annealing: rescaled time, a loss law and the Arrhenius slope

Carbon vacancies in an implanted SiC layer are lost during annealing at a rate that is a function of concentration times a function of temperature.

For second-order loss, n0 is the initial concentration, and ki and ka are the rate constants at the temperatures of an isochronal step and of an isothermal anneal. The concentration v is that of the isochronal solution at the rescaled time ka·t/ki, where t is the isothermal time.

For the loss law with a linear and a quadratic term, xs is the concentration at time t, g the concentration at which both terms are equal, and b the rate coefficient of the linear term at constant temperature. The ratio ws = xs/(xs + g) has the initial value p.

For a temperature factor T^m·exp(−Ek/T), x is the inverse absolute temperature 1/T, Ek the activation energy divided by Boltzmann's constant, and m the constant exponent of T.
-/

open Real

namespace VacancyLossDuringAnnealingRescaledTime

/-- The second-order decay curve for rate constant ki, taken at the rescaled time ka·t/ki, satisfies the second-order rate law with rate constant ka. -/
theorem rescaled_second_order_decay_obeys_isothermal_rate_law (n0 ki ka t v : ℝ) (hn0 : 0 < n0) (hki : 0 < ki) (hka : 0 < ka) (ht : 0 < t)
    (ev : v = n0 / (1 + n0 * ki * (ka * t / ki))) :
    deriv (fun t ↦ n0 / (1 + n0 * ki * (ka * t / ki))) t = (-ka) * v ^ 2 := by
  subst ev
  have hder : HasDerivAt (fun t ↦ n0 / (1 + n0 * ki * (ka * t / ki))) _ t :=
    (hasDerivAt_const _ n0).fun_div (((((hasDerivAt_id' _).const_mul ka).div_const ki).const_mul (n0 * ki)).const_add 1) (by positivity)
  rw [hder.deriv]
  field_simp
  ring

/-- If the ratio ws decays exponentially with rate coefficient b, the concentration xs = g·ws/(1 − ws) changes at the rate −b·xs·(1 + xs/g). -/
theorem concentration_from_exponential_ratio_obeys_linear_quadratic_loss_law (t p b g ws xs : ℝ) (ht : 0 < t) (hp : 0 < p) (hb : 0 < b) (hg : 0 < g)
    (hne : 1 - ws ≠ 0) (hne1 : 1 - p * exp ((-b) * t) ≠ 0) (ews : ws = p * exp ((-b) * t))
    (exs : xs = g * ws / (1 - ws)) :
    deriv (fun t ↦ g * (p * exp ((-b) * t)) / (1 - p * exp ((-b) * t))) t = (-b) * xs * (1 + xs / g) := by
  subst exs ews
  have hder : HasDerivAt (fun t ↦ g * (p * exp ((-b) * t)) / (1 - p * exp ((-b) * t))) _ t :=
    ((((hasDerivAt_id' _).const_mul (-b)).exp.const_mul p).const_mul g).fun_div ((((hasDerivAt_id' _).const_mul (-b)).exp.const_mul p).const_sub 1) hne1
  rw [hder.deriv]
  grind

/-- The negative slope of the logarithm of T^m·exp(−Ek/T) against 1/T is Ek + m·T. -/
theorem neg_slope_of_log_temperature_factor_against_inverse_temperature (Ek m x : ℝ) (hEk : 0 < Ek) (hm : 0 < m) (hx : 0 < x) :
    -deriv (fun x ↦ (-Ek) * x + m * log (1 / x)) x = Ek + m / x := by
  have hder : HasDerivAt (fun x ↦ (-Ek) * x + m * log (1 / x)) _ x :=
    ((hasDerivAt_id' _).const_mul (-Ek)).fun_add ((((hasDerivAt_const _ 1).fun_div (hasDerivAt_id' _) (by positivity)).log (by positivity)).const_mul m)
  rw [hder.deriv]
  field_simp
  ring

end VacancyLossDuringAnnealingRescaledTime
